import Mathlib

/-!
# Trapped oxide charge from photocurrent–voltage shifts

Electrons trapped in the oxide between a metal gate and p-type silicon shift the gate voltage at which a given photocurrent flows. Equal currents are taken to mean equal fields at the cathode, and the silicon band bending is at first held constant. L is the oxide thickness, xc the distance of the charge centroid from the gate, and −Qm the trapped charge per area. The voltage shifts are shp for positive and shm for negative gate; a stands for shp, b for −shm, and d for a reading error. The centroid then lies at the fraction a/(a + b) of the thickness.

For silicon in accumulation, the holes obey Boltzmann statistics and only their exponential term is kept. ps is the surface potential, p0 the bulk hole density, q1 the elementary charge and kt the thermal energy kT. The permittivity ep is that of the oxide in the first theorem and of silicon in the last.
-/

open Real

namespace TrappedOxideChargeFromPhotocurrentVoltage

/-- The oxide capacitance per area times the difference of the two voltage shifts, negative gate minus positive gate, equals the trapped charge per area. -/
theorem trapped_charge_from_voltage_shifts (L ep xc Qm shm shp : ℝ) (hL : 0 < L) (hep : 0 < ep) (hxc : 0 < xc) (hQm : 0 < Qm)
    (eshm : shm = (-(L - xc)) * Qm / ep) (eshp : shp = xc * Qm / ep) :
    ep / L * (shm - shp) = -Qm := by
  subst eshp eshm
  field_simp
  ring

/-- If a is read too large by d and b too small by d, the centroid position as a fraction of the oxide thickness increases by d/(a + b). -/
theorem centroid_fraction_change_under_opposite_errors (a b d : ℝ) (ha : 0 < a) (hb : 0 < b) (hd : 0 < d) (hne : a + d + (b - d) ≠ 0) :
    (a + d) / (a + d + (b - d)) - a / (a + b) = d / (a + b) := by
  ring

/-- Half the derivative of the squared silicon surface field with respect to the surface potential equals minus the hole charge density at the surface divided by the permittivity of silicon. -/
theorem half_deriv_sq_surface_field_eq_neg_hole_charge_div_permittivity (ep q1 kt p0 ps : ℝ) (hep : 0 < ep) (hq1 : 0 < q1) (hkt : 0 < kt) (hp0 : 0 < p0) :
    deriv (fun ps ↦ 2 * kt * p0 / ep * exp ((-q1) * ps / kt)) ps / 2 = (-q1) * p0 / ep * exp ((-q1) * ps / kt) := by
  have hder : HasDerivAt (fun ps ↦ 2 * kt * p0 / ep * exp ((-q1) * ps / kt)) _ ps :=
    (((hasDerivAt_id' _).const_mul (-q1)).div_const kt).exp.const_mul (2 * kt * p0 / ep)
  rw [hder.deriv]
  field_simp

end TrappedOxideChargeFromPhotocurrentVoltage
